import Mathlib

/-!
# Time-of-flight neutron scattering: energy transfer and count-rate factors

Neutrons of mass mass, all with kinetic energy Es and speed va, strike a small crystal at time zero. A scattered neutron flies freely over the distance LL from crystal to detector in the time tt, so its final speed is LL / tt. The energy transferred to the crystal is Es − mass · LL² / (2 · tt²), and the ratio of final to initial wavevector is LL / (va · tt). In the golden-rule treatment, hb is the reduced Planck constant ħ, and the neutron interacts with the atoms through the Fermi pseudopotential, whose strength per unit scattering length is 2π · hb² / mass.
-/

open Real

namespace TimeOfFlightNeutronScatteringEnergy

/-- The derivative of the energy transfer with respect to the flight time, at fixed incident energy and flight path, is the neutron mass times the flight path squared, divided by the flight time cubed. -/
theorem deriv_energy_transfer_wrt_flight_time (mass LL tt Es : ℝ) (hmass : 0 < mass) (hLL : 0 < LL) (htt : 0 < tt) (hEs : 0 < Es) :
    deriv (fun tt ↦ Es - mass * LL ^ 2 / (2 * tt ^ 2)) tt = mass * LL ^ 2 / tt ^ 3 := by
  have hder : HasDerivAt (fun tt ↦ Es - mass * LL ^ 2 / (2 * tt ^ 2)) _ tt :=
    ((hasDerivAt_const _ (mass * LL ^ 2)).fun_div (((hasDerivAt_id' _).fun_pow 2).const_mul 2) (by positivity)).const_sub Es
  rw [hder.deriv]
  field_simp
  ring

/-- The ratio of final to initial wavevector times the derivative of the energy transfer with respect to the flight time equals mass · LL³ / (va · tt⁴). -/
theorem wavevector_ratio_mul_deriv_energy_transfer (mass LL tt va Es : ℝ) (hmass : 0 < mass) (hLL : 0 < LL) (htt : 0 < tt) (hva : 0 < va)
    (hEs : 0 < Es) :
    LL / (va * tt) * deriv (fun tt ↦ Es - mass * LL ^ 2 / (2 * tt ^ 2)) tt = mass * LL ^ 3 / (va * tt ^ 4) := by
  have hder : HasDerivAt (fun tt ↦ Es - mass * LL ^ 2 / (2 * tt ^ 2)) _ tt :=
    ((hasDerivAt_const _ (mass * LL ^ 2)).fun_div (((hasDerivAt_id' _).fun_pow 2).const_mul 2) (by positivity)).const_sub Es
  rw [hder.deriv]
  field_simp
  ring

/-- The golden-rule factor 2π/ħ, the squared pseudopotential strength per unit scattering length, the state-density factor 1/(2π)³ and the conversion factor (mass/ħ)³ from wavevector to velocity volume, multiplied together and divided by the incident speed, give the neutron mass over the incident speed. -/
theorem golden_rule_prefactor_eq_mass_div_incident_speed (mass va hb : ℝ) (hmass : 0 < mass) (hva : 0 < va) (hhb : 0 < hb) :
    2 * π / hb * (2 * π * hb ^ 2 / mass) ^ 2 / (2 * π) ^ 3 * (mass / hb) ^ 3 / va = mass / va := by
  field_simp

end TimeOfFlightNeutronScatteringEnergy
